import Mathlib

/-!
# RPA correlation energy: the ring function and scaled variables for the electron gas

In Hartree atomic units, the correlation energy of the random-phase approximation (RPA) is E_c = ½ ∫ dν/(2π) Σ g(y), with g(y) = ln(1 + y) − y. The integral covers the whole imaginary frequency axis iν. The sum covers the nonzero eigenvalues y > 0 of −vχ_s(iν), where v is the Coulomb interaction and χ_s the Kohn–Sham density response, which is even in ν.

For the unpolarized uniform electron gas, kf is the Fermi wave number and n = kf³/(3π²) the density. At wave number q, z = q/(2·kf) is the scaled wave number and u = ν/(q·kf) the scaled frequency. Then v = 4π/q² and χ_s = −(kf/π²)·R(z, u), with R the dimensionless response function. The parameter s = 1/(π·kf) is proportional to the Wigner–Seitz radius. The trace per electron is (1/n) ∫ d³q/(2π)³.
-/

open Real

namespace RpaCorrelationEnergyTheRingFunction

/-- For y > 0, the function g(y) = ln(1 + y) − y in the RPA correlation energy has the derivative −y/(1 + y) with respect to y. -/
theorem deriv_rpa_ring_function (y : ℝ) (hy : 0 < y) :
    deriv (fun y ↦ log (1 + y) - y) y = (-y) / (1 + y) := by
  have hder : HasDerivAt (fun y ↦ log (1 + y) - y) _ y :=
    (((hasDerivAt_id' _).const_add 1).log (by positivity)).fun_sub (hasDerivAt_id' _)
  rw [hder.deriv]
  field_simp
  ring

/-- For positive z and kf, the Coulomb interaction 4π/q² at q = 2·kf·z, multiplied by the prefactor kf/π² of −χ_s, equals s/z² with s = 1/(π·kf). -/
theorem coulomb_times_response_prefactor_eq_s_div_z_sq (z kf : ℝ) (hz : 0 < z) (hkf : 0 < kf) :
    4 * π / (2 * kf * z) ^ 2 * kf / π ^ 2 = 1 / (π * kf) / z ^ 2 := by
  field_simp
  ring

/-- For positive z and kf, the factors that multiply g in the correlation energy per electron combine to 12z³/(π³s²), with s = 1/(π·kf). They are the inverse density 3π²/kf³, the prefactor ½, the shell factor 4πq²/(2π)³ at q = 2·kf·z, dq/dz = 2·kf, the factor 2/(2π) that counts both signs of the frequency, and dν/du = 2·kf²·z. -/
theorem correlation_energy_per_electron_weight_in_scaled_variables (z kf : ℝ) (hz : 0 < z) (hkf : 0 < kf) :
    3 * π ^ 2 / kf ^ 3 * (1 / 2) * (4 * π * (2 * kf * z) ^ 2 / (2 * π) ^ 3) * (2 * kf) * (2 / (2 * π)) * (2 * kf ^ 2 * z) = 12 * z ^ 3 / (π ^ 3 * (1 / (π * kf)) ^ 2) := by
  field_simp
  ring

end RpaCorrelationEnergyTheRingFunction
